import Mathlib

/-!
# Two algebraic steps in the U(n) decomposition of fermionic Fock space

Fermions occupy n orthonormal orbitals, which U(n) transforms. Without spin, the 2ⁿ occupation states split into irreducible representations [1ᵏ], one for each particle number k. For n = 4, give the orbitals positive variables x1, x2, x3, x4, and each state the product of its occupied orbitals' variables. Summing over all states gives the character chone; summing over states with 1, 2, 3, 4 particles gives the elementary symmetric polynomials el1, el2, el3, el4.

With spin ½, the irreducible representations are [2ᵃ1ᵇ], whose highest weight has a doubly and b singly occupied orbitals. Counting determinants gives the dimension C(n,a+b)·C(n,a) − C(n,a+b+1)·C(n,a−1), where C is the binomial coefficient. Taking out C(n+1,a)·C(n+1,a+b+1) leaves a fraction with denominator (n+1)². The theorem on its numerator treats n, a and b as real numbers.
-/

open Real

namespace TwoAlgebraicStepsInTheU

/-- For spinless fermions in four orbitals, the character (1 + x1)(1 + x2)(1 + x3)(1 + x4) equals 1, the vacuum term, plus the four elementary symmetric polynomials belonging to one, two, three and four particles. -/
theorem four_orbital_character_eq_sum_over_particle_numbers (x1 x2 x3 x4 chone el1 el2 el3 el4 : ℝ) (hx1 : 0 < x1) (hx2 : 0 < x2) (hx3 : 0 < x3)
    (hx4 : 0 < x4) (echone : chone = (1 + x1) * (1 + x2) * (1 + x3) * (1 + x4))
    (eel1 : el1 = x1 + x2 + x3 + x4)
    (eel2 : el2 = x1 * x2 + x1 * x3 + x1 * x4 + x2 * x3 + x2 * x4 + x3 * x4)
    (eel3 : el3 = x1 * x2 * x3 + x1 * x2 * x4 + x1 * x3 * x4 + x2 * x3 * x4)
    (eel4 : el4 = x1 * x2 * x3 * x4) :
    chone = 1 + el1 + el2 + el3 + el4 := by
  subst eel4 eel3 eel2 eel1 echone
  ring

/-- For positive n and a, the numerator (n + 1 − a)(a + b + 1) − a(n − a − b), which arises in the dimension of [2ᵃ1ᵇ], equals (n + 1)(b + 1). -/
theorem irrep_dimension_numerator_factorizes (n a b : ℝ) (hn : 0 < n) (ha : 0 < a) :
    (n + 1 - a) * (a + b + 1) - a * (n - a - b) = (n + 1) * (b + 1) := by
  ring

end TwoAlgebraicStepsInTheU
